import Mathlib

/-!
# Exchange splitting of a core s level and Mn 3s intensities in La₁₋ySr_yMnO₃

Photoemission removes one electron from the filled core s shell of an ion whose open shell has spin j. The remaining core spin s (quantum number 1/2) and the open-shell spin S couple to total spin T = j + 1/2 (high-spin line) or T = j − 1/2 (low-spin line), with s·S = [T(T + 1) − j(j + 1) − 3/4]/2 in units of ħ². The exchange term −2K s·S, where K is the core–valence exchange integral per orbital, shifts the binding energies by −j and j + 1 in units of K. The line intensities are taken as j + 1 to j.

In La₁₋ySr_yMnO₃, y is the Sr content and the fraction of Mn ions that are Mn⁴⁺ (spin 3/2); the rest are Mn³⁺ (spin 2). Each ion is assumed to give the same total 3s intensity, with high-spin shares 5/8 for Mn⁴⁺ and 3/5 for Mn³⁺.
-/

open Real

namespace ExchangeSplittingOfACoreS

/-- For total spin T = j + 1/2, the coupling formula gives s·S = j/2. -/
theorem spin_product_of_high_spin_state (j : ℝ) (hj : 0 < j) :
    ((j + 1 / 2) * (j + 3 / 2) - j * (j + 1) - 3 / 4) / 2 = j / 2 := by
  ring

/-- For total spin T = j − 1/2, the coupling formula gives s·S = −(j + 1)/2. -/
theorem spin_product_of_low_spin_state (j : ℝ) (hj : 0 < j) :
    ((j - 1 / 2) * (j + 1 / 2) - j * (j + 1) - 3 / 4) / 2 = (-(j + 1)) / 2 := by
  ring

/-- The exchange shifts −j and j + 1 of the high-spin and low-spin lines, weighted by the intensities j + 1 and j, add up to zero. -/
theorem intensity_weighted_exchange_shifts_cancel (j : ℝ) (hj : 0 < j) :
    (j + 1) * (-j) + j * (j + 1) = 0 := by
  ring

/-- The summed high-spin intensity of the Mn³⁺ and Mn⁴⁺ ions, divided by their summed low-spin intensity, equals (3 + y/8)/(2 − y/8). -/
theorem summed_mn_3s_intensity_ratio (y : ℝ) (hy : 0 < y) (hne : (1 - y) * 2 / 5 + y * 3 / 8 ≠ 0) (hne1 : 2 - y / 8 ≠ 0) :
    ((1 - y) * 3 / 5 + y * 5 / 8) / ((1 - y) * 2 / 5 + y * 3 / 8) = (3 + y / 8) / (2 - y / 8) := by
  field_simp
  ring

end ExchangeSplittingOfACoreS
